import Mathlib

/-!
# Oxide count and charge balance in a titanium oxide film with buried chlorine and hydrogen

A titanium oxide film grows by alternating pulses of TiCl₄ and water. The film and its surface exchange only TiCl₄, H₂O and HCl with the gas, and each cycle returns the surface to its starting composition. Per titanium atom, the film buries cc chlorine atoms and hh hydrogen atoms, the hydrogen as OH groups. Both cc and hh are taken to be positive real numbers.

Under these premises, conservation of atoms gives a net consumption of 2 + (hh − cc)/2 water molecules per titanium atom, which is also the number of oxygen atoms gained per titanium atom. The theorems take this expression as given. Oxygen that is not in OH groups is counted as oxide. The ions are Ti⁴⁺, O²⁻, OH⁻ and Cl⁻.
-/

open Real

namespace OxideCountAndChargeBalanceIn

/-- Subtracting the hh oxygen atoms in OH groups from the 2 + (hh − cc)/2 oxygen atoms gained leaves 2 − (cc + hh)/2 oxide ions per titanium atom. -/
theorem oxide_count_eq_oxygen_minus_hydroxyl (cc hh : ℝ) (hcc : 0 < cc) (hhh : 0 < hh) :
    2 + (hh - cc) / 2 - hh = 2 - (cc + hh) / 2 := by
  ring

/-- Per titanium atom, 2 − (cc + hh)/2 doubly charged oxide ions, hh hydroxide ions and cc chloride ions carry four negative charges in total, which balances Ti⁴⁺. -/
theorem anion_charges_balance_titanium_charge (cc hh : ℝ) (hcc : 0 < cc) (hhh : 0 < hh) :
    2 * (2 - (cc + hh) / 2) + hh + cc = 4 := by
  ring

end OxideCountAndChargeBalanceIn
